import Mathlib

/-!
# Symmetries of the CO₂–H₂ equilibrium over TiO₂: feed ratio and oxygen exchange

CO₂ and H₂ are sealed in a vessel with TiO₂ and reach the equilibrium CO₂ + H₂ ⇌ CO + H₂O with constant K. The gases are ideal, and the balances contain only these four species. Here q0 = √K, and r is the equilibrium pressure ratio p(H₂O)/p(H₂), so that p(CO)/p(CO₂) = K/r.

Without oxygen exchange with the solid, the balances give the feed ratio sr, the amount of CO₂ fed divided by the amount of H₂ fed, as sr = r(K + r)/(K(1 + r)).

With equal feed amounts n and oxygen exchange, yr is the amount of oxygen atoms released by the solid divided by n, negative for uptake. The oxygen balance gives yr = r/(1 + r) − K/(K + r).

These two relations are taken as hypotheses.
-/

open Real

namespace SymmetriesOfTheCoHEquilibrium

/-- Replacing the H₂O/H₂ ratio r by K/r in the expression for the CO₂/H₂ feed ratio turns sr into its reciprocal 1/sr. -/
theorem reflected_steam_ratio_inverts_feed_ratio (r q0 sr : ℝ) (hr : 0 < r) (hq0 : 0 < q0)
    (esr : sr = r * (q0 ^ 2 + r) / (q0 ^ 2 * (1 + r))) :
    q0 ^ 2 / r * (q0 ^ 2 + q0 ^ 2 / r) / (q0 ^ 2 * (1 + q0 ^ 2 / r)) = 1 / sr := by
  subst esr
  field_simp
  ring

/-- At equal feed, replacing the H₂O/H₂ ratio r by K/r in the oxygen balance turns the oxygen release yr into −yr. -/
theorem reflected_steam_ratio_negates_oxygen_release (r q0 yr : ℝ) (hr : 0 < r) (hq0 : 0 < q0)
    (eyr : yr = r / (1 + r) - q0 ^ 2 / (q0 ^ 2 + r)) :
    q0 ^ 2 / r / (1 + q0 ^ 2 / r) - q0 ^ 2 / (q0 ^ 2 + q0 ^ 2 / r) = -yr := by
  subst eyr
  field_simp
  ring

end SymmetriesOfTheCoHEquilibrium
